import Mathlib

/-!
# Nanowire in a metal sleeve with a conducting end cap

A nanowire of uniform cross-section enters a metal sleeve and ends at a metal cap. Conduction is ohmic, the metal is an equipotential at zero potential, and the potential in the wire is uniform over each cross-section. With wire resistivity ρ, specific contact resistivity ρc, cross-sectional area A and perimeter P, the transfer length is √(ρc A/(ρP)) and the characteristic resistance is Z = √(ρρc/(PA)).

Here s is the distance from the sleeve mouth and u the sleeve length, both divided by the transfer length. The symbol g is the contact conductance of the cap times Z. Up to a constant factor, the potential is cosh(u − s) + g sinh(u − s). The symbol f is the contact conductance at the mouth (current over potential) times Z. In the last theorem, q stands for exp(−2u) and p for (1 − g)/(1 + g), with g < 1.
-/

open Real

namespace NanowireInAMetalSleeveWith

/-- At the cap, s = u, the negative derivative of the potential with respect to s equals g times the potential. -/
theorem potential_satisfies_cap_condition (u g : ℝ) (hu : 0 < u) (hg : 0 < g) :
    -deriv (fun s ↦ cosh (u - s) + g * sinh (u - s)) u = g * (cosh (u - u) + g * sinh (u - u)) := by
  have hder : HasDerivAt (fun s ↦ cosh (u - s) + g * sinh (u - s)) _ u :=
    ((hasDerivAt_id' _).const_sub u).cosh.fun_add (((hasDerivAt_id' _).const_sub u).sinh.const_mul g)
  rw [hder.deriv]
  norm_num

/-- At the sleeve mouth, s = 0, the negative derivative of the potential with respect to s, divided by the potential, equals the dimensionless conductance f = (tanh u + g)/(1 + g tanh u). -/
theorem mouth_conductance_from_potential (u g f : ℝ) (hu : 0 < u) (hg : 0 < g) (hne : cosh (u - 0) + g * sinh (u - 0) ≠ 0)
    (ef : f = (tanh u + g) / (1 + g * tanh u)) :
    (-deriv (fun s ↦ cosh (u - s) + g * sinh (u - s)) 0) / (cosh (u - 0) + g * sinh (u - 0)) = f := by
  subst ef
  have hder : HasDerivAt (fun s ↦ cosh (u - s) + g * sinh (u - s)) _ 0 :=
    ((hasDerivAt_id' _).const_sub u).cosh.fun_add (((hasDerivAt_id' _).const_sub u).sinh.const_mul g)
  rw [hder.deriv]
  simp only [Real.sinh_eq, Real.cosh_eq, Real.tanh_eq_sinh_div_cosh]
  field_simp
  ring

/-- The dimensionless conductance written as (1 − pq)/(1 + pq) has the derivative −2p with respect to q at q = 0, the limit of a long sleeve. -/
theorem long_sleeve_conductance_slope (p : ℝ) (hp : 0 < p) (hne : 1 + p * 0 ≠ 0) :
    deriv (fun q ↦ (1 - p * q) / (1 + p * q)) 0 = (-2) * p := by
  have hder : HasDerivAt (fun q ↦ (1 - p * q) / (1 + p * q)) _ 0 :=
    (((hasDerivAt_id' _).const_mul p).const_sub 1).fun_div (((hasDerivAt_id' _).const_mul p).const_add 1) (by positivity)
  rw [hder.deriv]
  ring

end NanowireInAMetalSleeveWith
